import Mathlib

/-!
# Ripples on the flank of a dendrite: interface temperature and growth rate

A pure crystal grows as a dendrite into its undercooled melt. Its flank, taken as locally flat, advances at normal speed v. A ripple displaces it towards the melt by ep·cos(k·s), with amplitude ep, wave number k and height s along the flank. D is the thermal diffusivity, equal in both phases, and d0 is the capillary length. Temperatures are measured from the melting point and multiplied by heat capacity over latent heat, both per volume. Premises are quasi-static temperature fields and an interface temperature of −d0 times the curvature, which is ep·k²·cos(k·s) to first order. With the heat balance, they give the growth rate k·(v − 2·D·d0·k²).

In the last theorem, V is the tip speed, Rt the tip radius, and p the flank's small slope relative to the growth axis, so v = V·p. There, k is the wave number times Rt.
-/

open Real

namespace RipplesOnTheFlankOfA

/-- The derivative of the melt temperature at the rippled interface with respect to the ripple amplitude, taken at zero amplitude, is −d0·k²·cos(k·s). -/
theorem melt_temperature_at_rippled_interface_first_order (k v D d0 s : ℝ) (hk : 0 < k) (hv : 0 < v) (hD : 0 < D) (hd0 : 0 < d0) (hs : 0 < s) :
    deriv (fun ep ↦ (-v) * (ep * cos (k * s)) / D + ep * (v / D - d0 * k ^ 2) * cos (k * s) * exp ((-k) * (ep * cos (k * s)))) 0 = (-d0) * k ^ 2 * cos (k * s) := by
  have hder : HasDerivAt (fun ep ↦ (-v) * (ep * cos (k * s)) / D + ep * (v / D - d0 * k ^ 2) * cos (k * s) * exp ((-k) * (ep * cos (k * s)))) _ 0 :=
    ((((hasDerivAt_id' _).mul_const (cos (k * s))).const_mul (-v)).div_const D).fun_add ((((hasDerivAt_id' _).mul_const (v / D - d0 * k ^ 2)).mul_const (cos (k * s))).fun_mul (((hasDerivAt_id' _).mul_const (cos (k * s))).const_mul (-k)).exp)
  rw [hder.deriv]
  simp
  ring

/-- The derivative of the solid temperature at the rippled interface with respect to the ripple amplitude, taken at zero amplitude, is −d0·k²·cos(k·s). -/
theorem solid_temperature_at_rippled_interface_first_order (k d0 s : ℝ) (hk : 0 < k) (hd0 : 0 < d0) (hs : 0 < s) :
    deriv (fun ep ↦ (-ep) * d0 * k ^ 2 * cos (k * s) * exp (k * (ep * cos (k * s)))) 0 = (-d0) * k ^ 2 * cos (k * s) := by
  have hder : HasDerivAt (fun ep ↦ (-ep) * d0 * k ^ 2 * cos (k * s) * exp (k * (ep * cos (k * s)))) _ 0 :=
    ((((hasDerivAt_id' _).fun_neg.mul_const d0).mul_const (k ^ 2)).mul_const (cos (k * s))).fun_mul (((hasDerivAt_id' _).mul_const (cos (k * s))).const_mul k).exp
  rw [hder.deriv]
  norm_num

/-- The growth rate of a ripple with wave number k/Rt, multiplied by the time Rt/V, equals k·(p − σ·k²), where σ = 2·D·d0/(V·Rt²) is the stability parameter. -/
theorem growth_rate_in_tip_units (k D d0 p V Rt : ℝ) (hk : 0 < k) (hD : 0 < D) (hd0 : 0 < d0) (hp : 0 < p) (hV : 0 < V)
    (hRt : 0 < Rt) :
    Rt / V * (k / Rt) * (V * p - 2 * D * d0 * (k / Rt) ^ 2) = k * (p - 2 * D * d0 / (V * Rt ^ 2) * k ^ 2) := by
  field_simp

end RipplesOnTheFlankOfA
